import Mathlib

/-!
# Surface ordering in layerwise mean field and bond energies of a binary alloy

A semi-infinite crystal carries two-valued variables ±1, treated in layerwise mean field and linearised for small layer averages above the bulk transition. Each site has zl neighbours in its own layer and zv in each adjacent layer. The coupling is J > 0, raised to J(1 + D) for bonds within the surface layer. The layer averages decay into the bulk, and lam0 is the ratio of each layer's average to that of the layer before it, going inwards. Temperatures are expressed as kT/J. The surface transition is taken at zero surface field and requires zl·D > zv.

For a binary alloy of A and B, VA, VB and VX are the energies of an AA, a BB and an AB bond. The variables s1 and s2 describe the two sites of a bond, with +1 for A and −1 for B.
-/

open Real

namespace SurfaceOrderingInLayerwiseMeanField

/-- Take kT/J as given by the decaying bulk solution, and subtract the surface layer's in-plane coupling zl(1 + D) and its coupling zv·lam0 to the second layer. What remains is zv/lam0 − zl·D. -/
theorem linearised_surface_equation_coefficient (zl zv D lam0 : ℝ) (hzl : 0 < zl) (hzv : 0 < zv) (hD : 0 < D) (hlam0 : 0 < lam0) :
    zl + zv * (lam0 + 1 / lam0) - zl * (1 + D) - zv * lam0 = zv / lam0 - zl * D := by
  ring

/-- The mean-field expression for the surface transition temperature minus that for the bulk, both in units of J/k, equals (zl·D − zv)²/(zl·D). -/
theorem surface_minus_bulk_transition_temperature (zl zv D : ℝ) (hzl : 0 < zl) (hzv : 0 < zv) (hD : 0 < D) :
    zl + zl * D + zv ^ 2 / (zl * D) - (zl + 2 * zv) = (zl * D - zv) ^ 2 / (zl * D) := by
  field_simp
  ring

/-- The bond energy composed of the AA, BB and AB energies is the sum of a constant, a term linear in s1 + s2 with coefficient (VA − VB)/4, and a term in the product s1·s2 with coefficient (VA + VB − 2VX)/4. -/
theorem alloy_bond_energy_in_site_variables (VA VB VX s1 s2 : ℝ) (hVA : 0 < VA) (hVB : 0 < VB) (hVX : 0 < VX) :
    (VA * (1 + s1) * (1 + s2) + VB * (1 - s1) * (1 - s2) + VX * ((1 + s1) * (1 - s2) + (1 - s1) * (1 + s2))) / 4 = (VA + VB + 2 * VX) / 4 + (VA - VB) / 4 * (s1 + s2) + (VA + VB - 2 * VX) / 4 * s1 * s2 := by
  ring

end SurfaceOrderingInLayerwiseMeanField
